import Mathlib

/-!
# Differential drive of a symmetric coil: quality-factor gain and self-resonance

A symmetric coil (series resistance rs, total inductance ls) has identical shunt admittances Gp+jωCp from each end to ground; ω = ws is the angular frequency. Its port admittance is Y = Gs−jBs+kk·(Gp+jωCp), where Gs−jBs = 1/(rs+jω·ls). Here kk = 1 for single-ended drive (one end grounded) and kk = 1/2 for differential drive (ends in antiphase). The terminal quality factor is Q = −Im(Y)/Re(Y); self-resonance means Im(Y) = 0.

With gg = Gp/Gs and bb = ωCp/Bs, gainsym is the ratio of differential to single-ended Q at one frequency, taken as given: [(1+gg)/(1+gg/2)]·[(1−bb/2)/(1−bb)].

On silicon, each shunt branch is an oxide capacitance cxs in series with the parallel combination of substrate resistance rbs and substrate capacitance css. With time constant tsy = rbs·(cxs+css) and high-frequency capacitance cisy = cxs·css/(cxs+css), its effective capacitance is Cp = cisy+(cxs−cisy)/(1+ws²·tsy²).
-/

open Real

namespace DifferentialDriveOfASymmetricCoil

/-- For positive gg and bb with bb ≠ 1, the gain in terminal Q from differential drive equals the loss factor 2 − 2/(2+gg) times the capacitive factor 1 + bb/(2(1−bb)). -/
theorem q_gain_as_loss_factor_times_capacitive_factor (gg bb gainsym : ℝ) (hgg : 0 < gg) (hbb : 0 < bb) (hne : 1 - bb ≠ 0)
    (hne1 : 2 * (1 - bb) ≠ 0)
    (egainsym : gainsym = (1 + gg) / (1 + gg / 2) * ((1 - bb / 2) / (1 - bb))) :
    gainsym = (2 - 2 / (2 + gg)) * (1 + bb / (2 * (1 - bb))) := by
  subst egainsym
  field_simp
  ring

/-- For positive gg and bb with bb ≠ 1, the gain in terminal Q minus 2 equals (bb·(3+gg) − 2)/((1−bb)(2+gg)). -/
theorem q_gain_minus_two_as_single_fraction (gg bb gainsym : ℝ) (hgg : 0 < gg) (hbb : 0 < bb) (hne : 1 - bb ≠ 0)
    (hne1 : (1 - bb) * (2 + gg) ≠ 0)
    (egainsym : gainsym = (1 + gg) / (1 + gg / 2) * ((1 - bb / 2) / (1 - bb))) :
    gainsym - 2 = (bb * (3 + gg) - 2) / ((1 - bb) * (2 + gg)) := by
  subst egainsym
  field_simp
  ring

/-- For the oxide and substrate shunt branch, the port susceptance divided by the angular frequency, kk·Cp − ls/(rs²+ws²·ls²), multiplied by the denominators 1+ws²·tsy² and rs²+ws²·ls², is a quadratic polynomial in ws². Its coefficients, from the highest power down, are kk·cisy·tsy²·ls², kk·(cxs·ls²+cisy·tsy²·rs²) − ls·tsy², and kk·cxs·rs² − ls. -/
theorem cleared_susceptance_is_quadratic_in_frequency_squared (rs ls ws cxs css rbs kk cisy tsy : ℝ) (hrs : 0 < rs) (hls : 0 < ls) (hws : 0 < ws)
    (hcxs : 0 < cxs) (hcss : 0 < css) (hrbs : 0 < rbs) (hkk : 0 < kk)
    (ecisy : cisy = cxs * css / (cxs + css)) (etsy : tsy = rbs * (cxs + css)) :
    (kk * (cisy + (cxs - cisy) / (1 + ws ^ 2 * tsy ^ 2)) - ls / (rs ^ 2 + ws ^ 2 * ls ^ 2)) * (1 + ws ^ 2 * tsy ^ 2) * (rs ^ 2 + ws ^ 2 * ls ^ 2) = kk * cisy * tsy ^ 2 * ls ^ 2 * ws ^ 4 + (kk * (cxs * ls ^ 2 + cisy * tsy ^ 2 * rs ^ 2) - ls * tsy ^ 2) * ws ^ 2 + kk * cxs * rs ^ 2 - ls := by
  subst etsy ecisy
  field_simp
  ring

end DifferentialDriveOfASymmetricCoil
